import Mathlib

/-!
# Critical contact angle between the Wenzel and Cassie states on a patterned wafer

A liquid on a rigid, chemically uniform patterned wafer either fills the recesses (Wenzel state) or spans them with flat interfaces over gas (Cassie state). Gravity and contact-line energies are neglected. g1, gsg, gsl are the liquid–gas, solid–gas and solid–liquid energies per area; c1 is the Young angle's cosine, so gsl = gsg − g1·c1. f1 is the flat tops' area fraction, r1 the true solid area per projected area. GWs, GCs are the Wenzel and Cassie energies per projected area at equal liquid and gas pressures; ccs is the critical angle's cosine. For parallel rectangular fins (width w1, height h1, gap s1), f1 and r1 become ffin and rfin. Between fins, the meniscus is a circular arc meeting the walls at depth z1, at angle a1 (radians) to the horizontal, positive bulging downward; p1 is liquid minus gas pressure.
-/

open Real

namespace CriticalContactAngleBetweenTheWenzel

/-- By Young's equation, the Wenzel energy per projected area minus the energy r1·gsg of the dry pattern is −g1·r1·c1. -/
theorem wenzel_energy_relative_to_dry_pattern (r1 c1 g1 gsg gsl GWs : ℝ) (hr1 : 0 < r1) (hg1 : 0 < g1) (hgsg : 0 < gsg)
    (egsl : gsl = gsg - g1 * c1) (eGWs : GWs = r1 * gsl) :
    GWs - r1 * gsg = (-g1) * r1 * c1 := by
  subst eGWs egsl
  ring

/-- The Cassie energy per projected area, made up of wet tops, dry walls and floor, and liquid–gas interfaces over the openings, minus the energy r1·gsg of the dry pattern is g1·(1 − f1 − f1·c1). -/
theorem cassie_energy_relative_to_dry_pattern (f1 r1 c1 g1 gsg gsl GCs : ℝ) (hf1 : 0 < f1) (hr1 : 0 < r1) (hg1 : 0 < g1)
    (hgsg : 0 < gsg) (egsl : gsl = gsg - g1 * c1)
    (eGCs : GCs = f1 * gsl + (r1 - f1) * gsg + (1 - f1) * g1) :
    GCs - r1 * gsg = g1 * (1 - f1 - f1 * c1) := by
  subst eGCs egsl
  ring

/-- The change in energy per projected area on passing from the Cassie state to the Wenzel state is −g1·(1 − f1 + (r1 − f1)·c1). -/
theorem wenzel_minus_cassie_energy (f1 r1 c1 g1 gsg gsl GCs GWs : ℝ) (hf1 : 0 < f1) (hr1 : 0 < r1) (hg1 : 0 < g1)
    (hgsg : 0 < gsg) (egsl : gsl = gsg - g1 * c1)
    (eGCs : GCs = f1 * gsl + (r1 - f1) * gsg + (1 - f1) * g1) (eGWs : GWs = r1 * gsl) :
    GWs - GCs = (-g1) * (1 - f1 + (r1 - f1) * c1) := by
  subst eGWs eGCs egsl
  ring

/-- With the critical cosine ccs = −(1 − f1)/(r1 − f1), where r1 ≠ f1, the Wenzel energy minus the Cassie energy is g1·(r1 − f1)·(ccs − c1). -/
theorem energy_difference_in_terms_of_critical_cosine (f1 r1 c1 g1 gsg gsl GCs GWs ccs : ℝ) (hf1 : 0 < f1) (hr1 : 0 < r1) (hg1 : 0 < g1)
    (hgsg : 0 < gsg) (hne : r1 - f1 ≠ 0) (egsl : gsl = gsg - g1 * c1)
    (eGCs : GCs = f1 * gsl + (r1 - f1) * gsg + (1 - f1) * g1) (eGWs : GWs = r1 * gsl)
    (eccs : ccs = (-(1 - f1)) / (r1 - f1)) :
    GWs - GCs = g1 * (r1 - f1) * (ccs - c1) := by
  subst eccs eGWs eGCs egsl
  field_simp
  ring

/-- At fixed top fraction f1, the derivative of the critical cosine with respect to the roughness ratio r1 is (1 − f1)/(r1 − f1)². -/
theorem critical_cosine_deriv_roughness (f1 r1 : ℝ) (hf1 : 0 < f1) (hr1 : 0 < r1) (hne : r1 - f1 ≠ 0) (hne1 : (r1 - f1) ^ 2 ≠ 0) :
    deriv (fun r1 ↦ (-(1 - f1)) / (r1 - f1)) r1 = (1 - f1) / (r1 - f1) ^ 2 := by
  have hder : HasDerivAt (fun r1 ↦ (-(1 - f1)) / (r1 - f1)) _ r1 :=
    (hasDerivAt_const _ (-(1 - f1))).fun_div ((hasDerivAt_id' _).sub_const f1) hne
  rw [hder.deriv]
  ring

/-- At fixed roughness ratio r1, the derivative of the critical cosine with respect to the top fraction f1 is (r1 − 1)/(r1 − f1)². -/
theorem critical_cosine_deriv_top_fraction (f1 r1 : ℝ) (hf1 : 0 < f1) (hr1 : 0 < r1) (hne : r1 - f1 ≠ 0) (hne1 : (r1 - f1) ^ 2 ≠ 0) :
    deriv (fun f1 ↦ (-(1 - f1)) / (r1 - f1)) f1 = (r1 - 1) / (r1 - f1) ^ 2 := by
  have hder : HasDerivAt (fun f1 ↦ (-(1 - f1)) / (r1 - f1)) _ f1 :=
    ((hasDerivAt_id' _).const_sub 1).fun_neg.fun_div ((hasDerivAt_id' _).const_sub r1) hne
  rw [hder.deriv]
  ring

/-- At the critical angle, the Cassie expression f1·(1 + ccs) − 1 for the cosine of a drop's apparent contact angle equals −r1·(1 − f1)/(r1 − f1), which is the Wenzel expression r1·ccs. -/
theorem cassie_apparent_cosine_at_critical_angle (f1 r1 ccs : ℝ) (hf1 : 0 < f1) (hr1 : 0 < r1) (hne : r1 - f1 ≠ 0)
    (eccs : ccs = (-(1 - f1)) / (r1 - f1)) :
    f1 * (1 + ccs) - 1 = (-r1) * (1 - f1) / (r1 - f1) := by
  subst eccs
  field_simp
  ring

/-- For parallel fins, with ffin = w1/(w1 + s1) and rfin = 1 + 2·h1/(w1 + s1), the critical cosine is −s1/(s1 + 2·h1), whatever the fin width w1. -/
theorem critical_cosine_for_parallel_fins (s1 h1 w1 ffin rfin : ℝ) (hs1 : 0 < s1) (hh1 : 0 < h1) (hw1 : 0 < w1)
    (hne : rfin - ffin ≠ 0) (effin : ffin = w1 / (w1 + s1))
    (erfin : rfin = 1 + 2 * h1 / (w1 + s1)) :
    (-(1 - ffin)) / (rfin - ffin) = (-s1) / (s1 + 2 * h1) := by
  subst erfin effin
  grind

/-- Per unit length of fin, the energy changes for wetting both walls of a gap, −2·g1·h1·c1, and for replacing the flat meniscus and dry floor by a wet floor, −g1·s1·(1 + c1), add up to the pitch w1 + s1 times the Wenzel-minus-Cassie energy per projected area. -/
theorem gap_filling_energy_eq_pitch_mul_energy_difference (c1 g1 s1 h1 w1 ffin rfin : ℝ) (hg1 : 0 < g1) (hs1 : 0 < s1) (hh1 : 0 < h1)
    (hw1 : 0 < w1) (effin : ffin = w1 / (w1 + s1)) (erfin : rfin = 1 + 2 * h1 / (w1 + s1)) :
    (-2) * g1 * h1 * c1 - g1 * s1 * (1 + c1) = (w1 + s1) * ((-g1) * (1 - ffin + (rfin - ffin) * c1)) := by
  subst erfin effin
  field_simp
  ring

/-- For a1 > 0 with sin a1 ≠ 0, the derivative of the meniscus arc length s1·a1/sin a1 with respect to the angle a1 is s1·(sin a1 − a1·cos a1)/sin² a1. -/
theorem meniscus_arc_length_deriv_angle (a1 s1 : ℝ) (ha1 : 0 < a1) (hs1 : 0 < s1) (hne : sin a1 ≠ 0) (hne1 : (sin a1) ^ 2 ≠ 0) :
    deriv (fun a1 ↦ s1 * a1 / sin a1) a1 = s1 * (sin a1 - a1 * cos a1) / (sin a1) ^ 2 := by
  have hder : HasDerivAt (fun a1 ↦ s1 * a1 / sin a1) _ a1 :=
    ((hasDerivAt_id' _).const_mul s1).fun_div (hasDerivAt_id' _).sin hne
  rw [hder.deriv]
  ring

/-- The free energy of a gap per unit length consists of the terms for the extra meniscus area, the two wetted strips of wall and the pressure work. At fixed positive a1 and p1, its derivative with respect to the contact-line depth z1 is −2·g1·c1 − s1·p1. -/
theorem gap_energy_deriv_contact_line_depth (c1 a1 g1 s1 z1 p1 : ℝ) (ha1 : 0 < a1) (hg1 : 0 < g1) (hs1 : 0 < s1) (hz1 : 0 < z1)
    (hp1 : 0 < p1) (hne : sin a1 ≠ 0) (hne1 : 4 * (sin a1) ^ 2 ≠ 0) :
    deriv (fun z1 ↦ g1 * (s1 * a1 / sin a1 - s1) - 2 * g1 * z1 * c1 - p1 * (s1 * z1 + s1 ^ 2 * (a1 - sin a1 * cos a1) / (4 * (sin a1) ^ 2))) z1 = (-2) * g1 * c1 - s1 * p1 := by
  have hder : HasDerivAt (fun z1 ↦ g1 * (s1 * a1 / sin a1 - s1) - 2 * g1 * z1 * c1 - p1 * (s1 * z1 + s1 ^ 2 * (a1 - sin a1 * cos a1) / (4 * (sin a1) ^ 2))) _ z1 :=
    ((((hasDerivAt_id' _).const_mul (2 * g1)).mul_const c1).const_sub (g1 * (s1 * a1 / sin a1 - s1))).fun_sub ((((hasDerivAt_id' _).const_mul s1).add_const (s1 ^ 2 * (a1 - sin a1 * cos a1) / (4 * (sin a1) ^ 2))).const_mul p1)
  rw [hder.deriv]
  ring

end CriticalContactAngleBetweenTheWenzel
